import Mathlib

/-!
# Added noise in the optical readout of a mechanical oscillator

A mechanical oscillator (mass ms, angular frequency Wm, damping force −ms·ga·dx/dt) is read out at angular frequency w through a resonantly driven single-port cavity with energy decay rate ka and mean photon number n. Displacement x shifts the cavity's angular frequency by −Gc·x; hb is ħ. The coupling is linearised, the input is vacuum noise, and all output light is detected. Spectra are symmetrised and two-sided.

With Dc = ka²/4 + w², the model's spectra are taken as premises: back-action force noise SFF = hb²·Gc²·n·ka/Dc and imprecision Simp = Dc/(4·Gc²·n·ka). The mechanical susceptibility is χ = 1/[ms·(Wm² − w² − i·ga·w)], with chi2 = |χ|² and achi = |χ|. The added displacement noise is Simp + chi2·SFF, and nbest = Dc/(2·Gc²·ka·hb·achi) is the photon number balancing its two terms. The zero-point spectrum is hb·|Im χ|, where Im χ = ms·ga·w·chi2.
-/

open Real

namespace AddedNoiseInTheOpticalReadout

/-- The product of the imprecision spectrum and the back-action force spectrum equals ħ²/4 at every positive frequency and photon number. -/
theorem imprecision_mul_backaction_eq_hbar_sq_div_four (w ka hb Gc n Dc SFF Simp : ℝ) (hw : 0 < w) (hka : 0 < ka) (hhb : 0 < hb) (hGc : 0 < Gc)
    (hn : 0 < n) (eDc : Dc = ka ^ 2 / 4 + w ^ 2) (eSFF : SFF = hb ^ 2 * Gc ^ 2 * n * ka / Dc)
    (eSimp : Simp = Dc / (4 * Gc ^ 2 * n * ka)) :
    Simp * SFF = hb ^ 2 / 4 := by
  subst eSimp eSFF eDc
  field_simp

/-- At the photon number nbest, the imprecision and the displacement noise driven by back-action add up to ħ|χ| at the frequency w. -/
theorem added_noise_at_nbest_eq_hbar_mul_abs_susceptibility (w Wm ga ka ms hb Gc chi2 achi Dc nbest : ℝ) (hw : 0 < w) (hWm : 0 < Wm) (hga : 0 < ga)
    (hka : 0 < ka) (hms : 0 < ms) (hhb : 0 < hb) (hGc : 0 < Gc)
    (hne : ms ^ 2 * ((Wm ^ 2 - w ^ 2) ^ 2 + ga ^ 2 * w ^ 2) ≠ 0)
    (hne1 : 2 * Gc ^ 2 * ka * hb * achi ≠ 0) (hne2 : 4 * Gc ^ 2 * nbest * ka ≠ 0)
    (echi2 : chi2 = 1 / (ms ^ 2 * ((Wm ^ 2 - w ^ 2) ^ 2 + ga ^ 2 * w ^ 2)))
    (eachi : achi = √chi2) (eDc : Dc = ka ^ 2 / 4 + w ^ 2)
    (enbest : nbest = Dc / (2 * Gc ^ 2 * ka * hb * achi)) :
    (ka ^ 2 / 4 + w ^ 2) / (4 * Gc ^ 2 * nbest * ka) + 1 / (ms ^ 2 * ((Wm ^ 2 - w ^ 2) ^ 2 + ga ^ 2 * w ^ 2)) * (hb ^ 2 * Gc ^ 2 * nbest * ka / (ka ^ 2 / 4 + w ^ 2)) = hb * achi := by
  subst enbest eDc eachi echi2
  grind

/-- At the mechanical resonance w = Wm, the zero-point spectrum, written as ħ·ga·Wm·ms·|χ|², equals ħ/(ms·Wm·ga). -/
theorem zero_point_spectrum_on_resonance (Wm ga ms hb : ℝ) (hWm : 0 < Wm) (hga : 0 < ga) (hms : 0 < ms) (hhb : 0 < hb)
    (hne : ms ^ 2 * ((Wm ^ 2 - Wm ^ 2) ^ 2 + ga ^ 2 * Wm ^ 2) ≠ 0) :
    hb * ga * Wm * ms * (1 / (ms ^ 2 * ((Wm ^ 2 - Wm ^ 2) ^ 2 + ga ^ 2 * Wm ^ 2))) = hb / (ms * Wm * ga) := by
  field_simp
  ring

end AddedNoiseInTheOpticalReadout
